import Mathlib

/-!
# Charging energy and conductance peaks of a quantum dot

A quantum dot holds n electrons of charge −q. Fixed capacitances couple it to a plunger gate (Cg, at voltage Vg), a gate at fixed voltage (Cf, Vf) and grounded leads (Cl in total). Csum is the sum of these capacitances, ph the potential of the dot.

For the conductance peaks, Ct is the total capacitance. The k-th electron occupies a level of energy w·k², measured from the Fermi level of the grounded leads and independent of electron number and voltages. The plunger voltage now counts from a zero that absorbs the fixed gate. Vpeak is its value at the n-th zero-bias peak, where the electrochemical potential of the n-th electron is zero.

With bias, the drain stays grounded and the source, with capacitance Cs to the dot, is at the voltage Vtip = −(q²/Ct + w·(n+1)² − w·n²)/q, minus the addition energy over q.
-/

open Real

namespace ChargingEnergyAndConductancePeaksOf

/-- With the dot at the potential ph, the charges on its sides of the capacitors add up to −n·q, the charge of its n electrons. -/
theorem capacitor_charges_sum_to_dot_charge (q Cg Cl Cf Vg Vf n Csum ph : ℝ) (hq : 0 < q) (hCg : 0 < Cg) (hCl : 0 < Cl)
    (hCf : 0 < Cf) (hVg : 0 < Vg) (hVf : 0 < Vf) (hn : 0 < n) (eCsum : Csum = Cg + Cl + Cf)
    (eph : ph = (Cg * Vg + Cf * Vf - n * q) / Csum) :
    Cg * (ph - Vg) + Cf * (ph - Vf) + Cl * ph = (-n) * q := by
  subst eph eCsum
  field_simp
  ring

/-- The energy stored in the capacitors minus the work of the voltage sources equals a charging energy quadratic in n·q − Cg·Vg − Cf·Vf, minus a term that does not depend on n. -/
theorem stored_energy_minus_source_work (q Cg Cl Cf Vg Vf n Csum ph : ℝ) (hq : 0 < q) (hCg : 0 < Cg) (hCl : 0 < Cl)
    (hCf : 0 < Cf) (hVg : 0 < Vg) (hVf : 0 < Vf) (hn : 0 < n) (eCsum : Csum = Cg + Cl + Cf)
    (eph : ph = (Cg * Vg + Cf * Vf - n * q) / Csum) :
    Cg * (ph - Vg) ^ 2 / 2 + Cf * (ph - Vf) ^ 2 / 2 + Cl * ph ^ 2 / 2 - Vg * Cg * (Vg - ph) - Vf * Cf * (Vf - ph) = (n * q - Cg * Vg - Cf * Vf) ^ 2 / (2 * Csum) - (Cg * Vg ^ 2 + Cf * Vf ^ 2) / 2 := by
  subst eph eCsum
  field_simp
  ring

/-- The gate-voltage distance from peak n to peak n + 1 is the addition energy q²/Ct + w·(n+1)² − w·n² multiplied by Ct/(q·Cg). -/
theorem peak_spacing_eq_addition_energy_over_lever_arm (q Cg Ct w n Vpeak : ℝ) (hq : 0 < q) (hCg : 0 < Cg) (hCt : 0 < Ct) (hw : 0 < w)
    (hn : 0 < n) (eVpeak : Vpeak = Ct / (q * Cg) * (w * n ^ 2 + (n - 1 / 2) * q ^ 2 / Ct)) :
    Ct / (q * Cg) * (w * (n + 1) ^ 2 + (n + 1 - 1 / 2) * q ^ 2 / Ct) - Vpeak = Ct / (q * Cg) * (q ^ 2 / Ct + w * (n + 1) ^ 2 - w * n ^ 2) := by
  subst eVpeak
  ring

/-- With the source at Vtip and the plunger gate at the voltage of the n-th zero-bias peak minus Cs·Vtip/Cg, the electrochemical potential of electron n + 1 equals the Fermi level of the source, −q·Vtip. -/
theorem next_electrochemical_potential_eq_source_fermi_level (q Cg Ct Cs w n Vtip : ℝ) (hq : 0 < q) (hCg : 0 < Cg) (hCt : 0 < Ct) (hCs : 0 < Cs)
    (hw : 0 < w) (hn : 0 < n)
    (eVtip : Vtip = (-(q ^ 2 / Ct + w * (n + 1) ^ 2 - w * n ^ 2)) / q) :
    w * (n + 1) ^ 2 + (n + 1 - 1 / 2) * q ^ 2 / Ct - q * (Cg * (Ct / (q * Cg) * (w * n ^ 2 + (n - 1 / 2) * q ^ 2 / Ct) - Cs * ((-(q ^ 2 / Ct + w * (n + 1) ^ 2 - w * n ^ 2)) / q) / Cg) + Cs * Vtip) / Ct = (-q) * Vtip := by
  subst eVtip
  field_simp
  ring

end ChargingEnergyAndConductancePeaksOf
